import Mathlib

/-!
# Reflection from a lossless match after a change in load resistance

A lossless narrow-band match set for resistance R₁ drives a coil whose resistance has become R₂. The coil sees a source of amplitude V behind resistance R₁, with total loop reactance X. Here r = R₂/R₁, x = X/R₁ and y = X/(R₁+R₂), so x = y(r+1). The steady-state load takes the fraction 4r/((r+1)²+x²) of the forward power; the rest is reflected. Write Γ₀ = (r−1)/(r+1) and F = Γ₀².

For a burst started from rest at the loop's resonance, t is the elapsed time divided by τ = 2L₂/(R₁+R₂), where L₂ is the coil's inductance. For weak damping, the current envelope is taken as V(1−exp(−t))/(R₁+R₂). The forward voltage wave has amplitude V/2, and the reflected wave is the forward wave minus R₁ times the current. The theorems are algebraic identities, stated for positive r, x, y and t.
-/

open Real

namespace ReflectionFromALosslessMatchAfter

/-- One minus the delivered power fraction 4r/((r+1)²+x²) equals ((r−1)²+x²)/((r+1)²+x²), the reflected power fraction. -/
theorem reflected_fraction_eq_one_minus_delivered (r x : ℝ) (hr : 0 < r) (hx : 0 < x) :
    1 - 4 * r / ((r + 1) ^ 2 + x ^ 2) = ((r - 1) ^ 2 + x ^ 2) / ((r + 1) ^ 2 + x ^ 2) := by
  field_simp
  ring

/-- With x = y(r+1), the reflected power fraction equals F + (1−F)y²/(1+y²), where F = ((r−1)/(r+1))² depends on the resistance ratio alone. -/
theorem reflected_fraction_eq_floor_plus_detuning_term (r y : ℝ) (hr : 0 < r) (hy : 0 < y) :
    ((r - 1) ^ 2 + (y * (r + 1)) ^ 2) / ((r + 1) ^ 2 + (y * (r + 1)) ^ 2) = ((r - 1) / (r + 1)) ^ 2 + (1 - ((r - 1) / (r + 1)) ^ 2) * y ^ 2 / (1 + y ^ 2) := by
  field_simp
  ring

/-- The ratio of the reflected to the forward voltage envelope during a burst, 1 − 2(1−exp(−t))/(r+1), equals the steady value Γ₀ = (r−1)/(r+1) plus the transient (1−Γ₀)exp(−t). -/
theorem burst_reflection_eq_steady_value_plus_exponential (r t : ℝ) (hr : 0 < r) (ht : 0 < t) :
    1 - 2 * (1 - exp (-t)) / (r + 1) = (r - 1) / (r + 1) + (1 - (r - 1) / (r + 1)) * exp (-t) := by
  field_simp
  ring

end ReflectionFromALosslessMatchAfter
